import Mathlib

/-!
# Thermoelectric transport in one subband: occupation gradient, heat moments and figure of merit

Electrons in one parabolic subband, free in D dimensions, carry current and heat with a constant relaxation time. At position X the electrochemical potential is z0+z1·X and the thermal energy k_B·T is T0+T1·X; Ev is the total energy of an electron. Let x be the electron energy and et the electrochemical potential, both measured from the subband edge in units of k_B·T, and f=1/(exp(x−et)+1). Then w0, w1, w2 are the moments ∫₀^∞ x^(D/2+n)·(−df/dx) dx / Γ(D/2+1) for n=0, 1, 2. Further, p0=w0·(w1/w0−et)², q0=w2−w1²/w0 and b=2·k_B²·T·μ/(e·κ_L·a^(3−D)·Λ^D), with mobility μ, elementary charge e, lattice thermal conductivity κ_L, film or wire thickness a and thermal wavelength Λ. The thermoelectric figure of merit is b·p0/(1+b·q0).
-/

open Real

namespace ThermoelectricTransportInOneSubbandOccupation

/-- For an electrochemical potential and a temperature that vary linearly with position, the position derivative of the Fermi occupation at fixed energy equals minus its energy derivative times z1 + (Ev − ζ)·T1/(T0 + T1·X). Here ζ = z0 + z1·X is the local electrochemical potential. -/
theorem fermi_occupation_gradient_at_fixed_energy (Ev z0 z1 T0 T1 X : ℝ) (hEv : 0 < Ev) (hz0 : 0 < z0) (hz1 : 0 < z1) (hT0 : 0 < T0)
    (hT1 : 0 < T1) (hX : 0 < X) :
    deriv (fun X ↦ 1 / (exp ((Ev - z0 - z1 * X) / (T0 + T1 * X)) + 1)) X = (-deriv (fun Ev ↦ 1 / (exp ((Ev - z0 - z1 * X) / (T0 + T1 * X)) + 1)) Ev) * (z1 + (Ev - z0 - z1 * X) * T1 / (T0 + T1 * X)) := by
  have hder1 : HasDerivAt (fun X ↦ 1 / (exp ((Ev - z0 - z1 * X) / (T0 + T1 * X)) + 1)) _ X :=
    (hasDerivAt_const _ 1).fun_div (((((hasDerivAt_id' _).const_mul z1).const_sub (Ev - z0)).fun_div (((hasDerivAt_id' _).const_mul T1).const_add T0) (by positivity)).exp.add_const 1) (by positivity)
  have hder2 : HasDerivAt (fun Ev ↦ 1 / (exp ((Ev - z0 - z1 * X) / (T0 + T1 * X)) + 1)) _ Ev :=
    (hasDerivAt_const _ 1).fun_div (((((hasDerivAt_id' _).sub_const z0).sub_const (z1 * X)).div_const (T0 + T1 * X)).exp.add_const 1) (by positivity)
  rw [hder1.deriv, hder2.deriv]
  field_simp
  ring

/-- The second moment minus the squared first moment over the zeroth has the same value whether the energy is measured from the electrochemical potential or from the subband edge. -/
theorem heat_moment_combination_about_level_eq_about_edge (w0 w1 w2 et : ℝ) (hw0 : 0 < w0) (hw1 : 0 < w1) (hw2 : 0 < w2) (het : 0 < et) :
    w2 - 2 * et * w1 + et ^ 2 * w0 - (w1 - et * w0) ^ 2 / w0 = w2 - w1 ^ 2 / w0 := by
  field_simp
  ring

/-- At fixed p0 and q0, the derivative of the figure of merit b·p0/(1 + b·q0) with respect to b is p0/(1 + b·q0)². -/
theorem deriv_figure_of_merit_wrt_b (b p0 q0 : ℝ) (hb : 0 < b) (hp0 : 0 < p0) (hq0 : 0 < q0) :
    deriv (fun b ↦ b * p0 / (1 + b * q0)) b = p0 / (1 + b * q0) ^ 2 := by
  have hder : HasDerivAt (fun b ↦ b * p0 / (1 + b * q0)) _ b :=
    ((hasDerivAt_id' _).mul_const p0).fun_div (((hasDerivAt_id' _).mul_const q0).const_add 1) (by positivity)
  rw [hder.deriv]
  ring

end ThermoelectricTransportInOneSubbandOccupation
